import Mathlib

/-!
# False mass on a quartz crystal microbalance after a cooling pulse

A gas pulse cools a quartz crystal, and the controller reads the resulting frequency shift δf as mass per area, −Kq·δf/f₀ (Sauerbrey's relation). Here f₀ is the steady frequency and Kq is the quartz density times the plate thickness. Let u(t) be the temperature drop below the steady value at time t. The premise is δf/f₀ = p·u + q·du/dt, where p and q are the negatives of the constant static and dynamic temperature coefficients of the fractional frequency shift. The false mass is thus −Kq·(p·u + q·du/dt).

Two temperature histories are considered: a pure recovery, u = tail = th·exp(−t/tau), and a pulse with onset, u = th·(exp(−t/tau) − exp(−t/sig)). Here th is the cooling amplitude of the recovery term, tau its decay time, and sig the onset time constant. The quantities t, tau, sig, Kq, th, p and q are taken positive.
-/

open Real

namespace FalseMassOnAQuartzCrystal

/-- When the temperature drop decays as th·exp(−t/tau), the false mass at t > 0 is −Kq·th·(p − q/tau)·exp(−t/tau). -/
theorem false_mass_during_exponential_recovery (t tau Kq th p q tail : ℝ) (ht : 0 < t) (htau : 0 < tau) (hKq : 0 < Kq) (hth : 0 < th)
    (hp : 0 < p) (hq : 0 < q) (etail : tail = th * exp ((-t) / tau)) :
    (-Kq) * (p * tail + q * deriv (fun t ↦ th * exp ((-t) / tau)) t) = (-Kq) * th * (p - q / tau) * exp ((-t) / tau) := by
  subst etail
  have hder : HasDerivAt (fun t ↦ th * exp ((-t) / tau)) _ t :=
    ((hasDerivAt_id' _).fun_neg.div_const tau).exp.const_mul th
  rw [hder.deriv]
  ring

/-- For the pulse with onset and q = p·tau, the terms in exp(−t/tau) cancel. The false mass that remains at t > 0 is −Kq·th·p·(tau/sig − 1)·exp(−t/sig). -/
theorem onset_spike_when_tail_cancels (t tau sig Kq th p : ℝ) (ht : 0 < t) (htau : 0 < tau) (hsig : 0 < sig) (hKq : 0 < Kq)
    (hth : 0 < th) (hp : 0 < p) :
    (-Kq) * (p * (th * (exp ((-t) / tau) - exp ((-t) / sig))) + p * tau * deriv (fun t ↦ th * (exp ((-t) / tau) - exp ((-t) / sig))) t) = (-Kq) * th * p * (tau / sig - 1) * exp ((-t) / sig) := by
  have hder : HasDerivAt (fun t ↦ th * (exp ((-t) / tau) - exp ((-t) / sig))) _ t :=
    (((hasDerivAt_id' _).fun_neg.div_const tau).exp.fun_sub ((hasDerivAt_id' _).fun_neg.div_const sig).exp).const_mul th
  rw [hder.deriv]
  field_simp
  ring

end FalseMassOnAQuartzCrystal
